import Mathlib

/-!
# Nucleation barrier of a cap-shaped void at a metal/dielectric interface

A metal under constant hydrostatic tension s borders a rigid dielectric at a flat interface. An empty void, shaped as a spherical cap with its base on the interface, takes its volume from the metal. Its energy consists of the work of the tension and constant, isotropic surface energies; elastic relaxation is left out. The energy per area of the free metal surface is g, and w is the work of adhesion, the reversible work per area that separates the interface into two free surfaces, with 0 < w < 2g. The contact angle θ, measured inside the void, obeys cos θ = 1 − w/g. The nucleation barrier is (4π/3)·g·(2g/s)²·(2 + cos θ)(1 − cos θ)²/4. Its dependence on g and w is carried by the factor w²(3g − w).
-/

open Real

namespace NucleationBarrierOfACapShaped

/-- With cos θ = 1 − w/g inserted, the nucleation barrier equals 4πw²(3g − w)/(3s²). -/
theorem barrier_eq_in_terms_of_adhesion (g w s : ℝ) (hg : 0 < g) (hw : 0 < w) (hs : 0 < s) :
    4 * π / 3 * g * (2 * g / s) ^ 2 * (2 + (1 - w / g)) * (1 - (1 - w / g)) ^ 2 / 4 = 4 * π * w ^ 2 * (3 * g - w) / (3 * s ^ 2) := by
  field_simp
  ring

/-- The work of adhesion w times the derivative of the barrier factor w²(3g − w) with respect to w, at fixed surface energy g, equals (6g − 3w)w². -/
theorem adhesion_mul_deriv_barrier_factor (g w : ℝ) (hg : 0 < g) (hw : 0 < w) :
    w * deriv (fun w ↦ w ^ 2 * (3 * g - w)) w = (6 * g - 3 * w) * w ^ 2 := by
  have hder : HasDerivAt (fun w ↦ w ^ 2 * (3 * g - w)) _ w :=
    ((hasDerivAt_id' _).fun_pow 2).fun_mul ((hasDerivAt_id' _).const_sub (3 * g))
  rw [hder.deriv]
  ring

/-- The metal surface energy g times the derivative of the barrier factor w²(3g − w) with respect to g, at fixed work of adhesion w, equals 3gw². -/
theorem surface_energy_mul_deriv_barrier_factor (g w : ℝ) (hg : 0 < g) (hw : 0 < w) :
    g * deriv (fun g ↦ w ^ 2 * (3 * g - w)) g = 3 * g * w ^ 2 := by
  have hder : HasDerivAt (fun g ↦ w ^ 2 * (3 * g - w)) _ g :=
    (((hasDerivAt_id' _).const_mul 3).sub_const w).const_mul (w ^ 2)
  rw [hder.deriv]
  ring

end NucleationBarrierOfACapShaped
